import Mathlib

/-!
# Filling of a photodiode well with an exponential antiblooming barrier

A photodiode well, empty at time t = 0, stores a continuous number n of electrons. Light supplies electrons at the constant rate A. Thermally activated overflow crosses a barrier that falls linearly with n, giving the overflow rate R = B·exp(n/N). Here B is the overflow rate of the empty well, and N is the number of stored electrons that lowers the barrier by k_B·T. Charge conservation reads dn/dt = A − R. With ep = B/A < 1, the filling transient is n(t) = −N·log(ep + (1 − ep)·exp(−A·t/N)), where log is the natural logarithm.

The second theorem concerns the modified law R = B·(exp(n/N) − 1), which vanishes for an empty well; there B is the prefactor of this law. Its transient is the one above with A replaced by A + B throughout, including in ep.
-/

open Real

namespace FillingOfAPhotodiodeWellWith

/-- For positive N, A and ep, the transient n(t) = −N·log(ep + (1 − ep)·exp(−A·t/N)) gives zero stored charge at t = 0. -/
theorem filling_transient_starts_at_zero (N A ep : ℝ) (hN : 0 < N) (hA : 0 < A) (hep : 0 < ep) :
    (-N) * log (ep + (1 - ep) * exp ((-A) * 0 / N)) = 0 := by
  norm_num

/-- Let N, A and B be positive and n(t) = −N·log u(t), with u(t) = B/(A + B) + A/(A + B)·exp(−(A + B)·t/N). At every t > 0, dn/dt equals the generation rate A minus the modified overflow rate B·(1/u − 1), where 1/u = exp(n/N). -/
theorem modified_overflow_transient_satisfies_rate_equation (t N A B : ℝ) (ht : 0 < t) (hN : 0 < N) (hA : 0 < A) (hB : 0 < B) :
    deriv (fun t ↦ (-N) * log (B / (A + B) + A / (A + B) * exp ((-(A + B)) * t / N))) t = A - B * (1 / (B / (A + B) + A / (A + B) * exp ((-(A + B)) * t / N)) - 1) := by
  have hder : HasDerivAt (fun t ↦ (-N) * log (B / (A + B) + A / (A + B) * exp ((-(A + B)) * t / N))) _ t :=
    ((((((hasDerivAt_id' _).const_mul (-(A + B))).div_const N).exp.const_mul (A / (A + B))).const_add (B / (A + B))).log (by positivity)).const_mul (-N)
  rw [hder.deriv]
  field_simp
  ring

end FillingOfAPhotodiodeWellWith
